import Mathlib

/-!
# Coverage of a narrow slot by Knudsen diffusion and irreversible adsorption

Molecules enter a closed-end slot of height Hs and length Ls by Knudsen diffusion. Both walls, initially bare, have qs sites per area and bind molecules irreversibly with probability bs·(1−θ), where θ is the coverage. The dose Ph is the time-integrated impingement flux at the mouth. Depth x is scaled as ξ = x/lams, with lams = 2·Hs/√(3·bs), and Λ = Ls/lams. The scaled exposure u, with θ = 1−exp(−u), obeys d²u/dξ² = 1−exp(−u). Its mouth value is the scaled dose A = bs·Ph/qs.

Three approximations are taken as given. In a long slot, u ≈ A·exp(−ξ) + A²·(exp(−ξ)−exp(−2ξ))/6 for small A, and half coverage lies at ξ ≈ √(2A) for large A. In a short slot, u ≈ A − (1−exp(−A))·Λ²·(y−y²/2), with y = x/Ls.
-/

open Real

namespace CoverageOfANarrowSlotBy

/-- At the mouth, ξ = 0, the second-order small-dose profile of the exposure equals the scaled dose A. -/
theorem small_dose_profile_meets_mouth_condition (A : ℝ) (hA : 0 < A) :
    A * exp (-0) + A ^ 2 * (exp (-0) - exp ((-2) * 0)) / 6 = A := by
  norm_num

/-- The square of the leading-order half-coverage depth in a long slot at large dose, lams²·2A with A = bs·Ph/qs, equals 8·Hs²·Ph/(3·qs), which does not contain the sticking probability bs. -/
theorem leading_order_half_coverage_depth_sq_independent_of_sticking (bs Hs qs Ph lams : ℝ) (hbs : 0 < bs) (hHs : 0 < Hs) (hqs : 0 < qs) (hPh : 0 < Ph)
    (elams : lams = 2 * Hs / √(3 * bs)) :
    lams ^ 2 * 2 * bs * Ph / qs = Hs ^ 2 * 8 * Ph / (3 * qs) := by
  subst elams
  field_simp
  rw [Real.sq_sqrt (by positivity)]
  ring

/-- At the crossover Λ² = 2A/(1−exp(−A)), the drop of the first-order short-slot profile from the mouth to the end wall (y = 1) equals the mouth value A. -/
theorem short_slot_drop_equals_mouth_value_at_crossover (A : ℝ) (hA : 0 < A) (hne : 1 - exp (-A) ≠ 0) :
    A - (A - (1 - exp (-A)) * (2 * A / (1 - exp (-A))) * (1 - 1 ^ 2 / 2)) = A := by
  field_simp
  ring

/-- At the dose 3·qs·Ls²/(8·Hs²), the squared scaled length Ls²/lams² equals twice the scaled dose. That is, the leading-order half-coverage position ξ = √(2A) coincides with the end wall. -/
theorem leading_order_front_reaches_end_wall_at_crossover_dose (bs Hs qs Ls lams : ℝ) (hbs : 0 < bs) (hHs : 0 < Hs) (hqs : 0 < qs) (hLs : 0 < Ls)
    (elams : lams = 2 * Hs / √(3 * bs)) :
    Ls ^ 2 / lams ^ 2 = 2 * bs * (3 * qs * Ls ^ 2 / (8 * Hs ^ 2)) / qs := by
  subst elams
  field_simp
  rw [Real.sq_sqrt (by positivity)]
  ring

end CoverageOfANarrowSlotBy
